import Mathlib

/-!
# Magnetisation induced by circularly polarised light in a paramagnet

Light travels along +z through a transparent paramagnet, parallel to a static magnetic field B. Its circular amplitudes are E₊ (rotating from x towards y) and E₋, and Sd = |E₊|² − |E₋|². The spin magnetisation mm enters the relative permittivity through δε_xy = i(kd·B + a·mm), with real coefficients kd and a. The free energy density is taken as muz·mm²/(2chi) − mm·B + (e0/4)(kd·B + a·mm)·Sd. Here e0 and muz are the vacuum permittivity and permeability, chi is the susceptibility (mm = chi·B/muz in the dark), and mstar is the equilibrium value of mm. For the medium as a whole, δε_xy = i·kfromV·B, where kfromV is expressed through the Verdet constant Vs (rotation per field and length, positive from x towards y), the refractive index n, the speed of light cc and the vacuum wavelength lm.
-/

open Real

namespace MagnetisationInducedByCircularlyPolarisedLight

/-- With kfromV expressed through the Verdet constant, the coefficient −e0·kfromV/4 of Sd, multiplied by the conversion factor 2/(n·e0·cc) from intensity difference to Sd, equals −lm·Vs/(2π·cc). -/
theorem magnetisation_per_intensity_difference_from_verdet (n e0 cc lm Vs kfromV : ℝ) (hn : 0 < n) (he0 : 0 < e0) (hcc : 0 < cc) (hlm : 0 < lm)
    (hVs : 0 < Vs) (ekfromV : kfromV = 2 * n * cc * Vs / (2 * π * cc / lm)) :
    (-e0) * kfromV / 4 * 2 / (n * e0 * cc) = (-lm) * Vs / (2 * π * cc) := by
  subst ekfromV
  field_simp
  ring

/-- The derivative of the free energy density with respect to the spin magnetisation vanishes at mstar = (chi/muz)(B − e0·a·Sd/4). -/
theorem free_energy_stationary_at_equilibrium_spin_magnetisation (B e0 chi a kd Sd muz mstar : ℝ) (hB : 0 < B) (he0 : 0 < e0) (hchi : 0 < chi)
    (ha : 0 < a) (hkd : 0 < kd) (hSd : 0 < Sd) (hmuz : 0 < muz)
    (emstar : mstar = chi / muz * (B - e0 * a * Sd / 4)) :
    deriv (fun mm ↦ muz * mm ^ 2 / (2 * chi) - mm * B + e0 / 4 * (kd * B + a * mm) * Sd) mstar = 0 := by
  subst emstar
  have hder : HasDerivAt (fun mm ↦ muz * mm ^ 2 / (2 * chi) - mm * B + e0 / 4 * (kd * B + a * mm) * Sd) _ (chi / muz * (B - e0 * a * Sd / 4)) :=
    (((((hasDerivAt_id' _).fun_pow 2).const_mul muz).div_const (2 * chi)).fun_sub ((hasDerivAt_id' _).mul_const B)).fun_add (((((hasDerivAt_id' _).const_mul a).const_add (kd * B)).const_mul (e0 / 4)).mul_const Sd)
  rw [hder.deriv]
  grind

/-- With the spin magnetisation held at its zero-field equilibrium value, minus the derivative of the free energy density with respect to B equals −(e0/4)(kd + a·chi/muz)·Sd. -/
theorem total_magnetisation_at_zero_field_spin_equilibrium (B e0 chi a kd Sd muz : ℝ) (hB : 0 < B) (he0 : 0 < e0) (hchi : 0 < chi) (ha : 0 < a)
    (hkd : 0 < kd) (hSd : 0 < Sd) (hmuz : 0 < muz) :
    -deriv (fun B ↦ muz * (chi / muz * (0 - e0 * a * Sd / 4)) ^ 2 / (2 * chi) - chi / muz * (0 - e0 * a * Sd / 4) * B + e0 / 4 * (kd * B + a * (chi / muz * (0 - e0 * a * Sd / 4))) * Sd) B = (-e0) / 4 * (kd + a * chi / muz) * Sd := by
  have hder : HasDerivAt (fun B ↦ muz * (chi / muz * (0 - e0 * a * Sd / 4)) ^ 2 / (2 * chi) - chi / muz * (0 - e0 * a * Sd / 4) * B + e0 / 4 * (kd * B + a * (chi / muz * (0 - e0 * a * Sd / 4))) * Sd) _ B :=
    (((hasDerivAt_id' _).const_mul (chi / muz * (0 - e0 * a * Sd / 4))).const_sub (muz * (chi / muz * (0 - e0 * a * Sd / 4)) ^ 2 / (2 * chi))).fun_add (((((hasDerivAt_id' _).const_mul kd).add_const (a * (chi / muz * (0 - e0 * a * Sd / 4)))).const_mul (e0 / 4)).mul_const Sd)
  rw [hder.deriv]
  ring

end MagnetisationInducedByCircularlyPolarisedLight
